import Mathlib

/-!
# Thermal golden-rule rate at a crossing of two linear diabatic potentials

A coordinate of mass μ moves without friction on two linear diabatic potentials with non-zero, unequal forces F₁ and F₂, crossing at energy E_X. A constant coupling V is treated to order V², and the reactant is Boltzmann-distributed with partition function Z_R.

In the theorems, bt is β = 1/(k_BT), ez is the energy ε₀ = [ħ²F₁²F₂²/(2μ(F₁ − F₂)²)]^(1/3), and sv is the pure number s = βε₀. Derivatives are taken with respect to sv and bt, respectively, the latter at fixed ez.

The transition probability per collision at energy E is proportional to Ai²(−z), with z = (E − E_X)/ε₀. Its Boltzmann integral I(s) = ∫ Ai²(−z) exp(−sz) dz, over all real z, has the closed form exp(s³/12)/(2√(πs)). For the rate constant k, the reduced rate J = kZ_R exp(βE_X) is then a temperature-independent factor times exp((βε₀)³/12)/√β. The theorems start from these closed forms.
-/

open Real

namespace ThermalGoldenRuleRateAtA

/-- For s > 0, the closed form I(s) = exp(s³/12)/(2√(πs)) satisfies the differential equation 4s dI/ds = (s³ − 2) I. -/
theorem airy_boltzmann_closed_form_satisfies_ode (sv : ℝ) (hsv : 0 < sv) :
    4 * sv * deriv (fun sv ↦ exp (sv ^ 3 / 12) / (2 * √(π * sv))) sv = (sv ^ 3 - 2) * exp (sv ^ 3 / 12) / (2 * √(π * sv)) := by
  have hder : HasDerivAt (fun sv ↦ exp (sv ^ 3 / 12) / (2 * √(π * sv))) _ sv :=
    (((hasDerivAt_id' _).fun_pow 3).div_const 12).exp.fun_div ((((hasDerivAt_id' _).const_mul π).sqrt (by positivity)).const_mul 2) (by positivity)
  rw [hder.deriv]
  field_simp
  rw [Real.sq_sqrt (by positivity)]
  ring

/-- For β > 0 and ε₀ > 0, the temperature-dependent factor exp((βε₀)³/12)/√β of the reduced rate has a negative logarithmic derivative with respect to β equal to 1/(2β) − β²ε₀³/4. -/
theorem arrhenius_slope_of_reduced_rate (bt ez : ℝ) (hbt : 0 < bt) (hez : 0 < ez) :
    -deriv (fun bt ↦ log (exp ((bt * ez) ^ 3 / 12) / √bt)) bt = 1 / (2 * bt) - bt ^ 2 * ez ^ 3 / 4 := by
  have hder : HasDerivAt (fun bt ↦ log (exp ((bt * ez) ^ 3 / 12) / √bt)) _ bt :=
    (((((hasDerivAt_id' _).mul_const ez).fun_pow 3).div_const 12).exp.fun_div ((hasDerivAt_id' _).sqrt (by positivity)) (by positivity)).log (by positivity)
  rw [hder.deriv]
  field_simp
  rw [Real.sq_sqrt (by positivity)]
  ring

end ThermalGoldenRuleRateAtA
